import Mathlib

/-!
# Trap growth at a deuterium-annealed Si/SiO₂ interface under ion drift

Each Si–D bond broken at the interface of an oxide leaves one trap and releases one D⁺ ion, which a uniform field carries into the oxide at constant drift velocity v. Diffusion is neglected, and there are no traps or free ions at the start. Bonds break at the rate k_f (N₀ − N) and ions are recaptured at the rate k_r N P₀, with constant k_f and k_r. Here N is the trap density per area, N₀ the initial bond density per area and P₀ the ion density per volume at the interface.

In the first theorem, few bonds are broken and the two rates nearly balance; k1 is k_f N₀/k_r, v1 is v and t1 is the time. In the second, neither is assumed; x is the fraction N/N₀ of broken bonds and k1 is k_r N₀/v. Time is there measured as k_f times the time.
-/

open Real

namespace TrapGrowthAtADeuteriumAnnealed

/-- For the trap density √(2 · k1 · v1 · t1), the product of the density and its time derivative is k1 · v1. -/
theorem drift_trap_density_mul_growth_rate (k1 v1 t1 : ℝ) (hk1 : 0 < k1) (hv1 : 0 < v1) (ht1 : 0 < t1) :
    √(2 * k1 * v1 * t1) * deriv (fun t1 ↦ √(2 * k1 * v1 * t1)) t1 = k1 * v1 := by
  have hder : HasDerivAt (fun t1 ↦ √(2 * k1 * v1 * t1)) _ t1 :=
    ((hasDerivAt_id' _).const_mul (2 * k1 * v1)).sqrt (by positivity)
  rw [hder.deriv]
  field_simp

/-- The derivative of the scaled time −(1 + k1) ln(1 − x) − k1 · x with respect to the fraction x of broken bonds is (1 + k1 · x)/(1 − x). -/
theorem deriv_scaled_time_by_broken_bond_fraction (x k1 : ℝ) (hx : 0 < x) (hk1 : 0 < k1) (hne : 1 - x ≠ 0) :
    deriv (fun x ↦ (-(1 + k1)) * log (1 - x) - k1 * x) x = (1 + k1 * x) / (1 - x) := by
  have hder : HasDerivAt (fun x ↦ (-(1 + k1)) * log (1 - x) - k1 * x) _ x :=
    ((((hasDerivAt_id' _).const_sub 1).log hne).const_mul (-(1 + k1))).fun_sub ((hasDerivAt_id' _).const_mul k1)
  rw [hder.deriv]
  field_simp
  ring

end TrapGrowthAtADeuteriumAnnealed
